import Mathlib

/-!
# Thermomechanical angle random walk of a mode-matched gyroscope

A vibratory gyroscope has drive and sense modes of equal modal mass massS and angular frequency w0, with unit Coriolis coupling. The drive displacement is xamp·cos(w0·t) at time t. Rotation at rate Om exerts a Coriolis force Fcor·sin(w0·t), where Fcor = 2·massS·Om·w0·xamp. The sense mode has quality factor QS, viscous coefficient cS = massS·w0/QS, amplitude decay rate aS = cS/(2·massS) and damped angular frequency w1. The rate output is the sense velocity times sin(w0·t)/(QS·xamp); its time integral is the angle output. A heat bath with thermal energy kT (Boltzmann's constant times temperature) exerts a random force of two-sided spectral density 2·kT·cS; PF is the two-sided density at w0 of a general stationary force. N2S = kT/(massS·QS·w0·xamp²) is the squared angle random walk, the long-time angle variance per unit time.
-/

open Real

namespace ThermomechanicalAngleRandomWalkOfA

/-- The time derivative of the steady sense displacement −Fcor/(cS·w0)·cos(w0·t), with Fcor and cS written out, is 2·QS·xamp·Om·sin(w0·t). -/
theorem steady_sense_velocity (massS w0 xamp QS Om t : ℝ) (hmassS : 0 < massS) (hw0 : 0 < w0) (hxamp : 0 < xamp)
    (hQS : 0 < QS) (hOm : 0 < Om) (ht : 0 < t) :
    deriv (fun t ↦ (-(2 * massS * Om * w0 * xamp)) / (massS * w0 / QS * w0) * cos (w0 * t)) t = 2 * QS * xamp * Om * sin (w0 * t) := by
  have hder : HasDerivAt (fun t ↦ (-(2 * massS * Om * w0 * xamp)) / (massS * w0 / QS * w0) * cos (w0 * t)) _ t :=
    ((hasDerivAt_id' _).const_mul w0).cos.const_mul ((-(2 * massS * Om * w0 * xamp)) / (massS * w0 / QS * w0))
  rw [hder.deriv]
  field_simp

/-- The two-sided thermal velocity densities at −w0 and +w0, added and divided by the demodulation factor 4·QS²·xamp², equal N2S. -/
theorem thermal_sidebands_sum_to_squared_angle_random_walk (massS w0 xamp kT QS N2S : ℝ) (hmassS : 0 < massS) (hw0 : 0 < w0) (hxamp : 0 < xamp)
    (hkT : 0 < kT) (hQS : 0 < QS)
    (hne : (massS * w0 / QS) ^ 2 + massS ^ 2 * ((-w0) - w0 ^ 2 / (-w0)) ^ 2 ≠ 0)
    (hne1 : -w0 ≠ 0) (hne2 : (massS * w0 / QS) ^ 2 + massS ^ 2 * (w0 - w0 ^ 2 / w0) ^ 2 ≠ 0)
    (eN2S : N2S = kT / (massS * QS * w0 * xamp ^ 2)) :
    (2 * kT * (massS * w0 / QS) / ((massS * w0 / QS) ^ 2 + massS ^ 2 * ((-w0) - w0 ^ 2 / (-w0)) ^ 2) + 2 * kT * (massS * w0 / QS) / ((massS * w0 / QS) ^ 2 + massS ^ 2 * (w0 - w0 ^ 2 / w0) ^ 2)) / (4 * QS ^ 2 * xamp ^ 2) = N2S := by
  subst eN2S
  field_simp
  ring

/-- The one-sided thermal force density 4·kT·cS, divided by the square of the Coriolis force amplitude per unit rate, 2·massS·w0·xamp, equals N2S. -/
theorem one_sided_force_density_over_squared_coriolis_factor (massS w0 xamp kT QS N2S cS : ℝ) (hmassS : 0 < massS) (hw0 : 0 < w0) (hxamp : 0 < xamp)
    (hkT : 0 < kT) (hQS : 0 < QS) (eN2S : N2S = kT / (massS * QS * w0 * xamp ^ 2))
    (ecS : cS = massS * w0 / QS) :
    4 * kT * cS / (2 * massS * w0 * xamp) ^ 2 = N2S := by
  subst ecS eN2S
  field_simp
  ring

/-- The expression for the mean sense displacement under a resonant probe force of unit amplitude, written with w0 = √(w1² + aS²) and cS = 2·massS·aS, vanishes at time zero. This is stated with 1 added to both sides. -/
theorem probe_displacement_vanishes_at_time_zero (massS aS w1 : ℝ) (hmassS : 0 < massS) (haS : 0 < aS) (hw1 : 0 < w1) :
    ((-cos (√(w1 ^ 2 + aS ^ 2) * 0)) + exp ((-aS) * 0) * (cos (w1 * 0) + aS / w1 * sin (w1 * 0))) / (2 * massS * aS * √(w1 ^ 2 + aS ^ 2)) + 1 = 1 := by
  norm_num

/-- The fluctuation–response factor 2·kT/(QS²·xamp²), multiplied by 1/(2·cS), equals N2S. Here 1/(2·cS) is the long-time slope of the integral of mean sense velocity times sin(w0·t) under a resonant probe force of unit amplitude. -/
theorem probe_response_slope_gives_squared_angle_random_walk (massS w0 xamp kT QS N2S cS : ℝ) (hmassS : 0 < massS) (hw0 : 0 < w0) (hxamp : 0 < xamp)
    (hkT : 0 < kT) (hQS : 0 < QS) (eN2S : N2S = kT / (massS * QS * w0 * xamp ^ 2))
    (ecS : cS = massS * w0 / QS) :
    2 * kT / (QS ^ 2 * xamp ^ 2) / (2 * cS) = N2S := by
  subst ecS eN2S
  field_simp

/-- The mean power Fcor²/(2·cS) delivered by the Coriolis force in steady motion equals 2·massS·QS·w0·xamp²·Om². -/
theorem mean_coriolis_power_in_terms_of_rate (massS w0 xamp QS Om Fcor cS : ℝ) (hmassS : 0 < massS) (hw0 : 0 < w0) (hxamp : 0 < xamp)
    (hQS : 0 < QS) (hOm : 0 < Om) (eFcor : Fcor = 2 * massS * Om * w0 * xamp)
    (ecS : cS = massS * w0 / QS) :
    Fcor ^ 2 / (2 * cS) = 2 * massS * QS * w0 * xamp ^ 2 * Om ^ 2 := by
  subst ecS eFcor
  field_simp

/-- For a force of two-sided density PF at the drive frequency, two sidebands of velocity density PF/cS² each, divided by the demodulation factor 4·QS²·xamp², give PF/(2·massS²·w0²·xamp²). -/
theorem sideband_sum_for_general_stationary_force (massS w0 xamp QS PF cS : ℝ) (hmassS : 0 < massS) (hw0 : 0 < w0) (hxamp : 0 < xamp)
    (hQS : 0 < QS) (hPF : 0 < PF) (ecS : cS = massS * w0 / QS) :
    2 * (PF / cS ^ 2) / (4 * QS ^ 2 * xamp ^ 2) = PF / (2 * massS ^ 2 * w0 ^ 2 * xamp ^ 2) := by
  subst ecS
  field_simp
  ring

end ThermomechanicalAngleRandomWalkOfA
